import Mathlib

/-!
# Phase exponents of the 6j symbol and the orbital multiplier of the Landé factor

The 6j symbol {j1 j2 j3; l1 l2 l3} is a tetrahedron of four 3j symbols joined by directed lines; reversing line j costs (−1)^(2j). It describes the overlap of two ways of coupling j1, j2, l1 to l2, through j3 or l3. There l1, l2, l3, j3 have projections −u1, −u2, −u3, u1 − u2 (Condon–Shortley convention). The triangle of lines l1, l2, l3 carries the phase exponent Φ = l1 + l2 + l3 + u1 + u2 + u3.

In Russell–Saunders coupling, orbital momentum Ls and spin Ss couple to Js. For an orbital tensor operator of rank ks, (l1, l2, l3) = (Ls, Ss, Ls); bra and ket have total projections Ms and u2 − u1, orbital projections −u3 and −u1, and spin projection u2. Within a level, L acts as γ_L·J. The theorems are identities between real numbers.
-/

open Real

namespace PhaseExponentsOfTheJSymbol

/-- The phase exponents from writing the four Clebsch–Gordan coefficients of the recoupling overlap as 3j symbols add to Φ + (j1 + j2 + l1 + l2) + 2(l1 + l3 − j2). -/
theorem recoupling_overlap_phase_exponents_sum (j1 j2 l1 l2 l3 u1 u2 u3 : ℝ) :
    j1 - j2 - (u2 - u1) + (2 * l1 + l2 + u2) + (2 * l1 + l3 + u3) + (2 * l3 + l2 + u2) = l1 + l2 + l3 + u1 + u2 + u3 + (j1 + j2 + l1 + l2) + 2 * (l1 + l3 - j2) := by
  ring

/-- The phase exponent for reversing the lines j2, j3, l2, l3 equals twice the sum of the triad (j1, j2, j3), plus twice the sum of the triad (j1, l2, l3), minus 4·j1. -/
theorem four_arrow_reversal_exponent_as_triad_sums (j1 j2 j3 l2 l3 : ℝ) :
    2 * (j2 + j3 + l2 + l3) = 2 * (j1 + j2 + j3) + 2 * (j1 + l2 + l3) - 4 * j1 := by
  ring

/-- For positive Ls, Ss, Js, Ms and ks, the phase exponents of the bra's Clebsch–Gordan coefficient, the orbital matrix element and the ket's Clebsch–Gordan coefficient add to Φ + (Js − Ms) + (Ls + Ss + Js + ks) + 2(Ss − u2), where Φ = 2·Ls + Ss + u1 + u2 + u3. -/
theorem coupled_matrix_element_phase_exponents_sum (u1 u2 u3 Ls Ss Js Ms ks : ℝ) (hLs : 0 < Ls) (hSs : 0 < Ss) (hJs : 0 < Js) (hMs : 0 < Ms)
    (hks : 0 < ks) :
    2 * Ss + Js - Ms + (3 * Ls + ks + u3) + (2 * Ss + Js - (u2 - u1)) = 2 * Ls + Ss + u1 + u2 + u3 + (Js - Ms) + (Ls + Ss + Js + ks) + 2 * (Ss - u2) := by
  ring

/-- For positive Ls and Ss, the orbital multiplier γ_L = [Js(Js + 1) + Ls(Ls + 1) − Ss(Ss + 1)] / [2·Js(Js + 1)], taken at Js = Ls + Ss, equals Ls / (Ls + Ss). -/
theorem orbital_multiplier_at_maximal_total_angular_momentum (Ls Ss : ℝ) (hLs : 0 < Ls) (hSs : 0 < Ss) :
    ((Ls + Ss) * (Ls + Ss + 1) + Ls * (Ls + 1) - Ss * (Ss + 1)) / (2 * (Ls + Ss) * (Ls + Ss + 1)) = Ls / (Ls + Ss) := by
  field_simp
  ring

end PhaseExponentsOfTheJSymbol
